import Mathlib

/-!
# Beer–Lambert attenuation, oscillator strength and the Lorentz local-field correction

A weak monochromatic beam crosses an isotropic sample of independent electric-dipole absorbers. I0 is the incident intensity, z the depth, Nn the number density and sg the absorption cross section. In SI units, hb is ħ = h/2π, ms the electron mass, es the elementary charge, cs the vacuum speed of light and ep the vacuum permittivity.

For a quantum transition, x is its vacuum wavenumber; per unit squared transition moment, its wavenumber-integrated cross section is 2π²x/(3·ep·h·cs) and its oscillator strength 2·ms·(2π·cs·x)/(3·hb·es²).

For a classical, harmonically bound electron, x is instead the driving angular frequency, w0 the natural angular frequency, gam the damping rate and Ef the field amplitude.

In a transparent host of refractive index nr, strengths obtained from band integrals are multiplied by nr/Λ², assuming the Lorentz local-field factor Λ = 1+(nr²−1)/3.
-/

open Real

namespace BeerLambertAttenuationOscillatorStrengthAnd

/-- The intensity I(z) = I0·exp(−Nn·sg·z) satisfies dI/dz = −Nn·sg·I at every positive depth z. -/
theorem exponential_intensity_satisfies_attenuation_equation (z I0 Nn sg : ℝ) (hz : 0 < z) (hI0 : 0 < I0) (hNn : 0 < Nn) (hsg : 0 < sg) :
    deriv (fun z ↦ I0 * exp ((-Nn) * sg * z)) z = (-Nn) * sg * I0 * exp ((-Nn) * sg * z) := by
  have hder : HasDerivAt (fun z ↦ I0 * exp ((-Nn) * sg * z)) _ z :=
    ((hasDerivAt_id' _).const_mul ((-Nn) * sg)).exp.const_mul I0
  rw [hder.deriv]
  ring

/-- For a transition at wavenumber x, the expression for the wavenumber-integrated cross section divided by that for the oscillator strength equals es²/(4·ep·ms·cs²), independent of x. -/
theorem integrated_cross_section_per_oscillator_strength (x hb ms cs es ep : ℝ) (hx : 0 < x) (hhb : 0 < hb) (hms : 0 < ms) (hcs : 0 < cs)
    (hes : 0 < es) (hep : 0 < ep) :
    2 * π ^ 2 / (3 * ep * 2 * π * hb * cs) * x / (2 * ms * (2 * π * cs * x) / (3 * hb * es ^ 2)) = es ^ 2 / (4 * ep * ms * cs ^ 2) := by
  field_simp
  ring

/-- With the Lorentz local-field factor Λ = 1 + (nr² − 1)/3, the host correction nr/Λ² equals 9·nr/(nr² + 2)². -/
theorem lorentz_host_correction_factor (nr : ℝ) (hnr : 0 < nr) (hne : (1 + (nr ^ 2 - 1) / 3) ^ 2 ≠ 0) :
    nr / (1 + (nr ^ 2 - 1) / 3) ^ 2 = 9 * nr / (nr ^ 2 + 2) ^ 2 := by
  grind

/-- The denominator of the host correction 9·nr/(nr² + 2)² minus its numerator factors as (nr − 1)(nr³ + nr² + 5·nr − 4). -/
theorem lorentz_correction_denominator_minus_numerator_factorization (nr : ℝ) (hnr : 0 < nr) :
    (nr ^ 2 + 2) ^ 2 - 9 * nr = (nr - 1) * (nr ^ 3 + nr ^ 2 + 5 * nr - 4) := by
  ring

/-- For a damped, bound electron driven at angular frequency x, the expression for the mean absorbed power divided by the intensity ep·cs·Ef²/2 equals es²/(ep·ms·cs) · gam/((x − w0²/x)² + gam²), independent of the field amplitude Ef. -/
theorem classical_oscillator_cross_section (x ms cs es ep w0 gam Ef : ℝ) (hx : 0 < x) (hms : 0 < ms) (hcs : 0 < cs) (hes : 0 < es)
    (hep : 0 < ep) (hw0 : 0 < w0) (hgam : 0 < gam) (hEf : 0 < Ef)
    (hne : (w0 ^ 2 - x ^ 2) ^ 2 + gam ^ 2 * x ^ 2 ≠ 0)
    (hne1 : (x - w0 ^ 2 / x) ^ 2 + gam ^ 2 ≠ 0) :
    ms * gam * x ^ 2 / 2 * (es * Ef / ms) ^ 2 / ((w0 ^ 2 - x ^ 2) ^ 2 + gam ^ 2 * x ^ 2) / (ep * cs * Ef ^ 2 / 2) = es ^ 2 / (ep * ms * cs) * gam / ((x - w0 ^ 2 / x) ^ 2 + gam ^ 2) := by
  field_simp
  ring

end BeerLambertAttenuationOscillatorStrengthAnd
